import Mathlib

/-!
# Four-sample time-of-flight phase estimate with square waves: phasor modulus and local gain

An indirect time-of-flight pixel correlates light returned by a single target with a gate of the same frequency. Both are square waves of duty cycle 1/2, so their correlation is triangular. Outputs D₀, D₁, D₂, D₃, taken at gate phases 0, π/2, π, 3π/2, form the phasor Z = (D₀ − D₂) + i(D₁ − D₃), whose argument estimates the true delay phase φ.

The variable x = 2φ/π is the true phase as a fraction of a quadrant, and u = 2x − 1 is its centred form. In the first quadrant, 0 ≤ x ≤ 1, the phasor is Z = 2A[(1 − x) + ix], where A is the pixel contrast times the mean number of signal photoelectrons per exposure. For x < 1 the estimated phase is arctan(x/(1 − x)). The theorems take these expressions as given.
-/

open Real

namespace FourSampleTimeOfFlightPhase

/-- For x > 0, the expression 4((1 − x)² + x²), which is |Z|²/A² in the first quadrant, equals 2(1 + u²) with u = 2x − 1. -/
theorem phasor_modulus_sq_in_centred_variable (x : ℝ) (hx : 0 < x) :
    4 * ((1 - x) ^ 2 + x ^ 2) = 2 * (1 + (2 * x - 1) ^ 2) := by
  ring

/-- For x > 0 and x ≠ 1, the derivative of arctan(x/(1 − x)) with respect to x, multiplied by dx/dφ = 2/π, equals 4/(π(1 + u²)) with u = 2x − 1. For 0 < x < 1 this is the local gain, the derivative of the estimated phase with respect to the true phase. -/
theorem local_gain_of_phase_estimate (x : ℝ) (hx : 0 < x) (hne : 1 - x ≠ 0) (hne1 : π * (1 + (2 * x - 1) ^ 2) ≠ 0) :
    deriv (fun x ↦ arctan (x / (1 - x))) x * 2 / π = 4 / (π * (1 + (2 * x - 1) ^ 2)) := by
  have hder : HasDerivAt (fun x ↦ arctan (x / (1 - x))) _ x :=
    ((hasDerivAt_id' _).fun_div ((hasDerivAt_id' _).const_sub 1) hne).arctan
  rw [hder.deriv]
  field_simp
  ring

end FourSampleTimeOfFlightPhase
